import Mathlib

/-!
# Steps in deriving the Breit operator from transverse-photon exchange

Two Dirac particles with charges q₁, q₂, at distance r along the unit vector n, exchange one transverse photon (Coulomb gauge, Gaussian units, ħ = c = 1). Initial and final total energies are equal, and w is the energy transferred from particle 1 to particle 2. The photon has energy k and direction k̂; μ = k̂·n and u = kr.

Second-order perturbation theory gives the interaction −q₁q₂ α₁ⁱα₂ʲDᵢⱼ, with Dirac matrices α₁, α₂ and the principal-value kernel

Dᵢⱼ = ∫ d³k/(2π)³ · 4π exp(ikrμ)(δᵢⱼ − k̂ᵢk̂ⱼ)/(k² − w²).

The field normalisation contributes 2π/k. The energy denominator is w − k if particle 1 emits and −w − k if particle 2 emits. At w = 0 the interaction is the Breit operator, and nᵢnⱼDᵢⱼ is 4/(πr) times the integral of (sin u − u cos u)/u³ over u > 0. The theorems are algebra and calculus steps of this derivation.
-/

open Real

namespace StepsInDerivingTheBreitOperator

/-- For positive photon energy k and positive energy transfer w with k ≠ w, the reciprocal energy denominators of the two time orderings, added and multiplied by the normalisation factor 2π/k, give −4π/(k² − w²). -/
theorem sum_of_two_time_orderings (k w : ℝ) (hk : 0 < k) (hw : 0 < w) (hne : w - k ≠ 0) (hne1 : (-w) - k ≠ 0)
    (hne2 : k ^ 2 - w ^ 2 ≠ 0) :
    2 * π / k * (1 / (w - k) + 1 / ((-w) - k)) = (-4) * π / (k ^ 2 - w ^ 2) := by
  field_simp
  ring

/-- For u > 0, the integrand (sin u − u cos u)/u³ of the zero-frequency kernel contracted with nᵢnⱼ equals the derivative of −(sin u − u cos u)/(2u²) with respect to u, plus (sin u)/(2u). -/
theorem zero_frequency_integrand_eq_derivative_plus_sine_term (u : ℝ) (hu : 0 < u) :
    deriv (fun u ↦ (-(sin u - u * cos u)) / (2 * u ^ 2)) u + sin u / (2 * u) = (sin u - u * cos u) / u ^ 3 := by
  have hder : HasDerivAt (fun u ↦ (-(sin u - u * cos u)) / (2 * u ^ 2)) _ u :=
    ((hasDerivAt_id' _).sin.fun_sub ((hasDerivAt_id' _).fun_mul (hasDerivAt_id' _).cos)).fun_neg.fun_div (((hasDerivAt_id' _).fun_pow 2).const_mul 2) (by positivity)
  rw [hder.deriv]
  field_simp
  ring

/-- For positive k and w with k ≠ w, the factor 1/(k²(k² − w²)), which multiplies the wave-vector components kᵢkⱼ in the kernel, splits into partial fractions as (1/(k² − w²) − 1/k²)/w². -/
theorem finite_frequency_kernel_partial_fractions (k w : ℝ) (hk : 0 < k) (hw : 0 < w) (hne : k ^ 2 * (k ^ 2 - w ^ 2) ≠ 0)
    (hne1 : k ^ 2 - w ^ 2 ≠ 0) :
    1 / (k ^ 2 * (k ^ 2 - w ^ 2)) = (1 / (k ^ 2 - w ^ 2) - 1 / k ^ 2) / w ^ 2 := by
  field_simp
  ring

end StepsInDerivingTheBreitOperator
